import Mathlib

/-!
# Crystal growth from a melt with an evaporating dopant

A crystal grows from a well-mixed melt of equal density. A dilute dopant, at melt concentration C, freezes in at concentration kk·C and evaporates with flux EE·C. The segregation coefficient kk and evaporation coefficient EE are constant. AA is the crystal's cross-section, FF the free melt area, VV the initial melt volume and tt the time; ww and w2 are constant rates of crystal lengthening in two runs. The profile slope, that of ln(kk·C) against ln(1 − g) with g the solidified fraction, is taken as given: kk − 1 + EE·FF/(ww·AA) at rate ww. In a cylindrical crucible at rest, with a flat melt surface level with the growth front, the crucible's cross-section is AA + FF. In the theorem on holding the melt before growth, AA instead denotes the whole melt surface, so VV/AA is the melt depth.
-/

open Real

namespace CrystalGrowthFromAMeltWith

/-- For two runs at different growth rates ww and w2, with the same coefficients and areas, the difference of the profile slopes divided by 1/ww − 1/w2 and multiplied by AA/FF equals the evaporation coefficient EE. -/
theorem evaporation_coefficient_from_two_slopes (kk AA FF EE ww w2 : ℝ) (hkk : 0 < kk) (hAA : 0 < AA) (hFF : 0 < FF) (hEE : 0 < EE)
    (hww : 0 < ww) (hw2 : 0 < w2) (hne : 1 / ww - 1 / w2 ≠ 0) :
    AA / FF * (kk - 1 + EE * FF / (ww * AA) - (kk - 1 + EE * FF / (w2 * AA))) / (1 / ww - 1 / w2) = EE := by
  grind

/-- For two runs at different growth rates ww and w2, with the same coefficients and areas and with profile slopes s₁ and s₂, the segregation coefficient kk equals 1 + (ww·s₁ − w2·s₂)/(ww − w2). -/
theorem segregation_coefficient_from_two_slopes (kk AA FF EE ww w2 : ℝ) (hkk : 0 < kk) (hAA : 0 < AA) (hFF : 0 < FF) (hEE : 0 < EE)
    (hww : 0 < ww) (hw2 : 0 < w2) (hne : ww - w2 ≠ 0) :
    1 + (ww * (kk - 1 + EE * FF / (ww * AA)) - w2 * (kk - 1 + EE * FF / (w2 * AA))) / (ww - w2) = kk := by
  field_simp
  ring

/-- The height of the seed above the crucible bottom, the melt depth (VV − AA·ww·tt)/(AA + FF) plus the crystal length ww·tt, has the time derivative ww·(1 − AA/(AA + FF)). -/
theorem seed_pulling_speed_from_growth_rate (AA FF VV ww tt : ℝ) (hAA : 0 < AA) (hFF : 0 < FF) (hVV : 0 < VV) (hww : 0 < ww)
    (htt : 0 < tt) :
    deriv (fun tt ↦ (VV - AA * ww * tt) / (AA + FF) + ww * tt) tt = ww * (1 - AA / (AA + FF)) := by
  have hder : HasDerivAt (fun tt ↦ (VV - AA * ww * tt) / (AA + FF) + ww * tt) _ tt :=
    ((((hasDerivAt_id' _).const_mul (AA * ww)).const_sub VV).div_const (AA + FF)).fun_add ((hasDerivAt_id' _).const_mul ww)
  rw [hder.deriv]
  ring

/-- For a melt held without growth at volume VV, with its whole surface AA free, the relative concentration c = exp(−EE·tt/(VV/AA)) satisfies the evaporation balance VV·dc/dtt = −EE·AA·c. -/
theorem exponential_decay_satisfies_holding_balance (AA EE VV tt : ℝ) (hAA : 0 < AA) (hEE : 0 < EE) (hVV : 0 < VV) (htt : 0 < tt) :
    VV * deriv (fun tt ↦ exp ((-EE) * tt / (VV / AA))) tt = (-EE) * AA * exp ((-EE) * tt / (VV / AA)) := by
  have hder : HasDerivAt (fun tt ↦ exp ((-EE) * tt / (VV / AA))) _ tt :=
    (((hasDerivAt_id' _).const_mul (-EE)).div_const (VV / AA)).exp
  rw [hder.deriv]
  field_simp

end CrystalGrowthFromAMeltWith
